import Mathlib

/-!
# Discharge of a capacitor through a flash lamp without an inductor

A charged capacitor is connected at time zero straight across a flash lamp. From then on the lamp obeys V = K·√I, where V ≥ 0 is the voltage shared by capacitor and lamp and I ≥ 0 is the current through the lamp. The loop has no inductance and no resistance besides the lamp.

Cs is the capacitance, Vs the voltage at time zero, K the constant of the lamp law, and t the time since the connection. Vt is the voltage at time t, given by Vt = Vs / (1 + Vs·t/(K²·Cs)). By the lamp law, the current at time t is Vt²/K² and the electrical power taken by the lamp is Vt³/K².
-/

open Real

namespace DischargeOfACapacitorThroughA

/-- The given voltage satisfies the discharge equation: the capacitance times the time derivative of the voltage equals minus the lamp current Vt²/K². -/
theorem voltage_satisfies_discharge_equation (t K Cs Vs Vt : ℝ) (ht : 0 < t) (hK : 0 < K) (hCs : 0 < Cs) (hVs : 0 < Vs)
    (eVt : Vt = Vs / (1 + Vs * t / (K ^ 2 * Cs))) :
    Cs * deriv (fun t ↦ Vs / (1 + Vs * t / (K ^ 2 * Cs))) t = (-Vt ^ 2) / K ^ 2 := by
  subst eVt
  have hder : HasDerivAt (fun t ↦ Vs / (1 + Vs * t / (K ^ 2 * Cs))) _ t :=
    (hasDerivAt_const _ Vs).fun_div ((((hasDerivAt_id' _).const_mul Vs).div_const (K ^ 2 * Cs)).const_add 1) (by positivity)
  rw [hder.deriv]
  field_simp
  ring

/-- The voltage at time t equals K²·Cs divided by the sum of t and the time scale K²·Cs/Vs. -/
theorem voltage_eq_inverse_shifted_time (t K Cs Vs Vt : ℝ) (ht : 0 < t) (hK : 0 < K) (hCs : 0 < Cs) (hVs : 0 < Vs)
    (eVt : Vt = Vs / (1 + Vs * t / (K ^ 2 * Cs))) :
    Vt = K ^ 2 * Cs / (t + K ^ 2 * Cs / Vs) := by
  subst eVt
  field_simp
  ring

/-- The energy stored in the capacitor, half the capacitance times the voltage squared, decreases at a rate equal to the lamp power Vt³/K². -/
theorem capacitor_energy_loss_rate_eq_lamp_power (t K Cs Vs Vt : ℝ) (ht : 0 < t) (hK : 0 < K) (hCs : 0 < Cs) (hVs : 0 < Vs)
    (eVt : Vt = Vs / (1 + Vs * t / (K ^ 2 * Cs))) :
    -deriv (fun t ↦ Cs * (Vs / (1 + Vs * t / (K ^ 2 * Cs))) ^ 2 / 2) t = Vt ^ 3 / K ^ 2 := by
  subst eVt
  have hder : HasDerivAt (fun t ↦ Cs * (Vs / (1 + Vs * t / (K ^ 2 * Cs))) ^ 2 / 2) _ t :=
    ((((hasDerivAt_const _ Vs).fun_div ((((hasDerivAt_id' _).const_mul Vs).div_const (K ^ 2 * Cs)).const_add 1) (by positivity)).fun_pow 2).const_mul Cs).div_const 2
  rw [hder.deriv]
  grind

end DischargeOfACapacitorThroughA
